import Mathlib

/-!
# Modal thermal impedance of one layer resting on a load

Heat is conducted steadily through a laterally infinite layer of thickness t and constant isotropic conductivity k, without internal sources. A temperature mode of lateral wavenumber p has an amplitude θ obeying θ″ = p²θ, where primes denote derivatives with respect to height. Its impedance θ/(kθ′) is temperature over downward heat flux. The layer rests on a load of impedance ZL. Zc = 1/(kp) is the characteristic impedance, and Zf is the impedance at the top face. The quantity prof = ZL cosh(pt) + sinh(pt)/(kp) is the amplitude at height t above the load, for unit downward flux into the load. The dimensionless groups are u = pt and the Biot number Bn = t/(k ZL), so Bn/u = Zc/ZL. The ratio fB stands for Zf/ZL, so fB·u/Bn is Zf/Zc.
-/

open Real

namespace ModalThermalImpedanceOfOneLayer

/-- The amplitude prof divided by the downward flux k·d(prof)/dt, assumed nonzero, equals Zf = Zc (ZL + Zc tanh(pt))/(Zc + ZL tanh(pt)). -/
theorem layer_impedance_from_temperature_profile (p k t ZL Zc Zf prof : ℝ) (hp : 0 < p) (hk : 0 < k) (ht : 0 < t) (hZL : 0 < ZL)
    (hne : k * deriv (fun t ↦ ZL * cosh (p * t) + sinh (p * t) / (k * p)) t ≠ 0)
    (eZc : Zc = 1 / (k * p))
    (eZf : Zf = Zc * (ZL + Zc * tanh (p * t)) / (Zc + ZL * tanh (p * t)))
    (eprof : prof = ZL * cosh (p * t) + sinh (p * t) / (k * p)) :
    prof / (k * deriv (fun t ↦ ZL * cosh (p * t) + sinh (p * t) / (k * p)) t) = Zf := by
  subst eprof eZf eZc
  have hder : HasDerivAt (fun t ↦ ZL * cosh (p * t) + sinh (p * t) / (k * p)) _ t :=
    (((hasDerivAt_id' _).const_mul p).cosh.const_mul ZL).fun_add (((hasDerivAt_id' _).const_mul p).sinh.div_const (k * p))
  rw [hder.deriv]
  simp only [Real.sinh_eq, Real.cosh_eq, Real.tanh_eq_sinh_div_cosh]
  field_simp
  ring

/-- At thickness zero, the formula for the layer's impedance gives the load impedance ZL. -/
theorem impedance_at_zero_thickness_eq_load (p k ZL : ℝ) (hp : 0 < p) (hk : 0 < k) (hZL : 0 < ZL)
    (hne : 1 / (k * p) + ZL * tanh (p * 0) ≠ 0) :
    1 / (k * p) * (ZL + 1 / (k * p) * tanh (p * 0)) / (1 / (k * p) + ZL * tanh (p * 0)) = ZL := by
  simp only [Real.sinh_eq, Real.cosh_eq, Real.tanh_eq_sinh_div_cosh]
  field_simp
  ring

/-- The ratio Zf/ZL equals (1 + Bn tanh(u)/u)/(1 + u tanh(u)/Bn), with u written out as pt and Bn as t/(k ZL). -/
theorem impedance_over_load_in_dimensionless_form (p k t ZL Zc Zf : ℝ) (hp : 0 < p) (hk : 0 < k) (ht : 0 < t) (hZL : 0 < ZL)
    (eZc : Zc = 1 / (k * p))
    (eZf : Zf = Zc * (ZL + Zc * tanh (p * t)) / (Zc + ZL * tanh (p * t))) :
    (1 + t / (k * ZL) * tanh (p * t) / (p * t)) / (1 + p * t * tanh (p * t) / (t / (k * ZL))) = Zf / ZL := by
  subst eZf eZc
  field_simp

/-- The top-face impedance in units of the characteristic impedance, fB·u/Bn, equals (1 + (Bn/u) tanh u)/(Bn/u + tanh u). -/
theorem impedance_over_characteristic_in_biot_over_u (u Bn fB : ℝ) (hu : 0 < u) (hBn : 0 < Bn)
    (efB : fB = (1 + Bn * tanh u / u) / (1 + u * tanh u / Bn)) :
    (1 + Bn / u * tanh u) / (Bn / u + tanh u) = fB * u / Bn := by
  subst efB
  field_simp

/-- With Bn/u set to 0, an insulating load, the expression (1 + (Bn/u) tanh u)/(Bn/u + tanh u) for Zf/Zc equals coth u. -/
theorem insulating_load_ratio_eq_coth (u : ℝ) (hu : 0 < u) (hne : 0 + tanh u ≠ 0) :
    (1 + 0 * tanh u) / (0 + tanh u) = cosh u / sinh u := by
  simp only [Real.sinh_eq, Real.cosh_eq, Real.tanh_eq_sinh_div_cosh]
  field_simp
  ring

/-- The top-face impedance in units of the characteristic impedance, fB·u/Bn, equals (u/Bn + tanh u)/(1 + (u/Bn) tanh u). -/
theorem impedance_over_characteristic_in_u_over_biot (u Bn fB : ℝ) (hu : 0 < u) (hBn : 0 < Bn)
    (efB : fB = (1 + Bn * tanh u / u) / (1 + u * tanh u / Bn)) :
    (u / Bn + tanh u) / (1 + u / Bn * tanh u) = fB * u / Bn := by
  subst efB
  field_simp

/-- With u/Bn set to 0, an isothermal load, the expression (u/Bn + tanh u)/(1 + (u/Bn) tanh u) for Zf/Zc equals tanh u. -/
theorem isothermal_load_ratio_eq_tanh (u : ℝ) (hu : 0 < u) (hne : 1 + 0 * tanh u ≠ 0) :
    (0 + tanh u) / (1 + 0 * tanh u) = tanh u := by
  ring

end ModalThermalImpedanceOfOneLayer
